import Mathlib

/-!
# The slope of the Hartree–Fock spin density at a point nucleus

In atomic units, z is the charge of a point nucleus and r the distance from it. Hartree–Fock radial functions are taken to obey the cusp expansion R = c₀rˡ(1 − zr/(l+1)) + O(rˡ⁺²). A full subshell of one spin contributes (2l+1)R²/4π to that spin's density; the spin density is the α density minus the β density.

The first theorem uses three truncated radial functions: an α-spin s function a(1 − zr) + ur², a β-spin s function b(1 − zr), and an α-spin p function dr(1 − zr/2). Here a and b are values at the nucleus, u is the coefficient of r², and d is the p function's slope at the nucleus. All parameters are positive.

The second theorem tests the wrong estimate of the density at the nucleus, exp(zr) times the density read at radius r, on the hydrogenic 1s density (z³/π)exp(−2zr).
-/

open Real

namespace TheSlopeOfTheHartreeFock

/-- For the spin density built from the two truncated s functions and the truncated p function, with the common factor 1/4π omitted, the slope at the nucleus is −2z times its value there, a² − b². -/
theorem model_spin_density_slope_eq_neg_two_z_mul_value (z u d a b : ℝ) (hz : 0 < z) (hu : 0 < u) (hd : 0 < d) (ha : 0 < a) (hb : 0 < b) :
    deriv (fun r ↦ (a * (1 - z * r) + u * r ^ 2) ^ 2 - (b * (1 - z * r)) ^ 2 + 3 * (d * r * (1 - z * r / 2)) ^ 2) 0 = (-2) * z * (a ^ 2 - b ^ 2) := by
  have hder : HasDerivAt (fun r ↦ (a * (1 - z * r) + u * r ^ 2) ^ 2 - (b * (1 - z * r)) ^ 2 + 3 * (d * r * (1 - z * r / 2)) ^ 2) _ 0 :=
    (((((((hasDerivAt_id' _).const_mul z).const_sub 1).const_mul a).fun_add (((hasDerivAt_id' _).fun_pow 2).const_mul u)).fun_pow 2).fun_sub (((((hasDerivAt_id' _).const_mul z).const_sub 1).const_mul b).fun_pow 2)).fun_add (((((hasDerivAt_id' _).const_mul d).fun_mul ((((hasDerivAt_id' _).const_mul z).div_const 2).const_sub 1)).fun_pow 2).const_mul 3)
  rw [hder.deriv]
  ring

/-- The hydrogenic 1s density multiplied by exp(zr) has slope −z·z³/π with respect to the reading radius r at r = 0. -/
theorem wrong_estimate_slope_for_hydrogenic_density (z : ℝ) (hz : 0 < z) :
    deriv (fun r ↦ exp (z * r) * z ^ 3 / π * exp ((-2) * z * r)) 0 = (-z) * z ^ 3 / π := by
  have hder : HasDerivAt (fun r ↦ exp (z * r) * z ^ 3 / π * exp ((-2) * z * r)) _ 0 :=
    ((((hasDerivAt_id' _).const_mul z).exp.mul_const (z ^ 3)).div_const π).fun_mul ((hasDerivAt_id' _).const_mul ((-2) * z)).exp
  rw [hder.deriv]
  simp
  ring

end TheSlopeOfTheHartreeFock
